import Mathlib

/-!
# Van der Waals reference plane of a metal surface: the effect of mixing origins

A molecule at height z above a metal's top atomic plane feels the potential −C₃/(z−Z₀)³. The reference plane Z₀ is a weighted frequency average of d_IP = (ep·d⊥+d∥)/(ep+1), where ep is the bulk permittivity at imaginary frequency x; β = (ep−1)/(ep+1). The centroids of the induced charge, d⊥, and of the parallel current's normal derivative, d∥, are dp and dq in the surface response at lateral wavenumber q. Elsewhere dp is measured from the jellium edge, which lies hs (half the interplanar spacing) above the top plane: d⊥ = dp+hs, and neutrality gives d∥ = hs. The model metal has ep = 1+2ws²/x², with surface plasmon frequency ws, and dp = d/(1+x²/(2ws²)), with static centroid d. In the expansion in u = 1/z, d instead means Z₀. All parameters are positive.
-/

open Real

namespace VanDerWaalsReferencePlaneOf

/-- The surface response, taken in the form (ep−1)(1+q(dp+dq))/(ep+1−(ep−1)q(dp−dq)), has derivative 2β·d_IP with respect to q at q = 0, where d_IP = (ep·dp+dq)/(ep+1). -/
theorem surface_response_slope_at_zero_wavenumber (ep dp dq : ℝ) (hep : 0 < ep) (hdp : 0 < dp) (hdq : 0 < dq)
    (hne : ep + 1 - (ep - 1) * 0 * (dp - dq) ≠ 0) :
    deriv (fun q ↦ (ep - 1) * (1 + q * (dp + dq)) / (ep + 1 - (ep - 1) * q * (dp - dq))) 0 = 2 * (ep - 1) / (ep + 1) * (ep * dp + dq) / (ep + 1) := by
  have hder : HasDerivAt (fun q ↦ (ep - 1) * (1 + q * (dp + dq)) / (ep + 1 - (ep - 1) * q * (dp - dq))) _ 0 :=
    ((((hasDerivAt_id' _).mul_const (dp + dq)).const_add 1).const_mul (ep - 1)).fun_div ((((hasDerivAt_id' _).const_mul (ep - 1)).mul_const (dp - dq)).const_sub (ep + 1)) (by positivity)
  rw [hder.deriv]
  field_simp
  ring

/-- The factor 1/(1−d·u)³, by which a reference plane at height d multiplies the inverse-cube potential, has derivative 3d with respect to u = 1/z at u = 0. -/
theorem shifted_inverse_cube_first_order_coefficient (d : ℝ) (hd : 0 < d) (hne : (1 - d * 0) ^ 3 ≠ 0) :
    deriv (fun u ↦ 1 / (1 - d * u) ^ 3) 0 = 3 * d := by
  have hder : HasDerivAt (fun u ↦ 1 / (1 - d * u) ^ 3) _ 0 :=
    (hasDerivAt_const _ 1).fun_div ((((hasDerivAt_id' _).const_mul d).const_sub 1).fun_pow 3) (by positivity)
  rw [hder.deriv]
  ring

/-- For the permittivity ep = 1+2ws²/x², the factor β = (ep−1)/(ep+1) equals 1/(1+x²/ws²). -/
theorem model_metal_beta_is_lorentzian (x ws : ℝ) (hx : 0 < x) (hws : 0 < ws) :
    2 * ws ^ 2 / x ^ 2 / (2 + 2 * ws ^ 2 / x ^ 2) = 1 / (1 + x ^ 2 / ws ^ 2) := by
  field_simp
  ring

/-- For ep = 1+2ws²/x², the model charge centroid d/(1+x²/(2ws²)) multiplied by ep/(ep+1) equals d/(1+x²/ws²), which is d·β. -/
theorem model_weighted_charge_centroid_is_lorentzian (d x ws : ℝ) (hd : 0 < d) (hx : 0 < x) (hws : 0 < ws) :
    (1 + 2 * ws ^ 2 / x ^ 2) / (2 + 2 * ws ^ 2 / x ^ 2) * d / (1 + x ^ 2 / (2 * ws ^ 2)) = d / (1 + x ^ 2 / ws ^ 2) := by
  field_simp
  ring

/-- The factor 1/(ep+1), which multiplies hs in the error from mixed origins, equals (1−β)/2. -/
theorem error_weight_eq_half_one_minus_beta (ep : ℝ) (hep : 0 < ep) :
    1 / (ep + 1) = (1 - (ep - 1) / (ep + 1)) / 2 := by
  field_simp
  ring

end VanDerWaalsReferencePlaneOf
